import Mathlib

/-!
# Drift velocity decline from hot-phonon build-up

Electrons of mass m in a two-dimensional channel drift at steady speed v in a field. They exchange energy and momentum with optical phonons of energy ħω and common occupation N; each event resets their mean velocity to zero. Emission and absorption rates per electron are r(N+1)W and NW, with common factor W and emission weight r. Momentum and energy balance give mv²G = ħω, where G = (r(N+1)+N)/(r(N+1)−N).

For equal weights, r = 1, the phonon balance leads to y³ − y = B. Here y = v₀/v, v₀ is the speed without phonon build-up, and the build-up parameter B is proportional to field, sheet density and phonon lifetime. The single symbol By denotes B as a function of y. With u = 1/y, Bu = y² − 1, and the logarithmic slope d ln u/d ln B is −(B/y)/(dB/dy).
-/

open Real

namespace DriftVelocityDeclineFromHotPhonon

/-- For y > 0 and build-up parameter By = y³ − y, the expression −(By/y)/(d(y³ − y)/dy) for the logarithmic slope of the drift velocity equals −(y² − 1)/(2 + 3(y² − 1)), provided both denominators are nonzero. -/
theorem log_slope_of_velocity_in_build_up_parameter (y By : ℝ) (hy : 0 < y) (hne : deriv (fun y ↦ y ^ 3 - y) y ≠ 0)
    (hne1 : 2 + 3 * (y ^ 2 - 1) ≠ 0) (eBy : By = y ^ 3 - y) :
    (-(By / y)) / deriv (fun y ↦ y ^ 3 - y) y = (-(y ^ 2 - 1)) / (2 + 3 * (y ^ 2 - 1)) := by
  subst eBy
  have hder : HasDerivAt (fun y ↦ y ^ 3 - y) _ y :=
    ((hasDerivAt_id' _).fun_pow 3).fun_sub (hasDerivAt_id' _)
  rw [hder.deriv]
  field_simp
  ring

/-- For equal weights, r = 1, and phonon occupation N > 0, the ratio G of all emission and absorption events to net emissions equals 1 + 2N. -/
theorem event_to_net_emission_ratio_at_equal_weights (N : ℝ) (hN : 0 < N) (hne : 1 * (N + 1) - N ≠ 0) :
    (1 * (N + 1) + N) / (1 * (N + 1) - N) = 1 + 2 * N := by
  ring

end DriftVelocityDeclineFromHotPhonon
